import Mathlib

/-!
# Failure probability and improvement factor of a doubled via with correlated failures

Two stacked dies are connected by a link made of one via or of two vias in parallel. Each via is either open or conducting, and a doubled link fails exactly when both of its vias are open. The symbol p is the probability that a via is open, the same for every via, and r is the Pearson correlation coefficient of the two vias' open indicators. The theorems take p > 0 and r > 0.

These premises give the doubled link the failure probability p² + r·p·(1 − p), which the theorems use as their starting expression. The improvement factor G = p / (p² + r·p·(1 − p)) is the failure probability of a single link divided by that of a doubled link. The theorems are algebraic identities for these expressions.
-/

open Real

namespace FailureProbabilityAndImprovementFactorOf

/-- The improvement factor of a doubled link over a single link equals 1 / (r + (1 − r)·p), provided the denominators are nonzero. -/
theorem improvement_factor_closed_form (p r : ℝ) (hp : 0 < p) (hr : 0 < r) (hne : p ^ 2 + r * p * (1 - p) ≠ 0)
    (hne1 : r + (1 - r) * p ≠ 0) :
    p / (p ^ 2 + r * p * (1 - p)) = 1 / (r + (1 - r) * p) := by
  field_simp
  ring

/-- The relative distance 1 − r·G of the improvement factor G from 1/r equals (1 − r)·p / (r + (1 − r)·p), provided the denominators are nonzero. -/
theorem improvement_factor_relative_gap_to_inverse_correlation (p r : ℝ) (hp : 0 < p) (hr : 0 < r) (hne : p ^ 2 + r * p * (1 - p) ≠ 0)
    (hne1 : r + (1 - r) * p ≠ 0) :
    1 - r * p / (p ^ 2 + r * p * (1 - p)) = (1 - r) * p / (r + (1 - r) * p) := by
  grind

/-- The probability that a doubled link works, one minus its failure probability, equals the survival probability 1 − p of a single via times 1 + (1 − r)·p. -/
theorem doubled_link_survival_probability_factorises (p r : ℝ) (hp : 0 < p) (hr : 0 < r) :
    1 - (p ^ 2 + r * p * (1 - p)) = (1 - p) * (1 + (1 - r) * p) := by
  ring

end FailureProbabilityAndImprovementFactorOf
